import Mathlib

/-!
# Avalanche triggering in a multiplication region: extinction probabilities

Electrons drift towards +x and holes towards −x through a multiplication region in a fixed field. Carriers act independently and do not recombine, and each ionisation adds one electron and one hole. An extinction probability is the chance that the cascade started by a carrier dies out.

In the continuous region, al is the ionisation coefficient of both carriers, wid the region's width, x the starting position and q the triggering probability of a pair.

In the model with three ionisation planes, q is instead the ionisation probability per crossing for both carriers, and rq = (1 − q)/q is the extinction factor per plane above threshold.

For unequal carriers, pa and pb are the ionisation probabilities of electrons and holes per crossing. At one plane, ee is the extinction probability of an electron just on its +x side, hh that of a hole just on its −x side, and g = 1 − ee·hh.
-/

open Real

namespace AvalancheTriggeringInAMultiplicationRegion

/-- The electron extinction probability exp(−al·q·(wid − x)) has a derivative with respect to x equal to al·q times itself. -/
theorem deriv_electron_extinction_equal_coefficients (q x al wid : ℝ) (hq : 0 < q) (hx : 0 < x) (hal : 0 < al) (hwid : 0 < wid) :
    deriv (fun x ↦ exp ((-al) * q * (wid - x))) x = al * q * exp ((-al) * q * (wid - x)) := by
  have hder : HasDerivAt (fun x ↦ exp ((-al) * q * (wid - x))) _ x :=
    (((hasDerivAt_id' _).const_sub wid).const_mul ((-al) * q)).exp
  rw [hder.deriv]
  ring

/-- For three planes, the extinction factor rq = (1 − q)/q satisfies the equation r = 1 − q + q·r². -/
theorem three_plane_factor_is_fixed_point (q rq : ℝ) (hq : 0 < q) (erq : rq = (1 - q) / q) :
    1 - q + q * rq ^ 2 = rq := by
  subst erq
  field_simp
  ring

/-- If an electron just past the first of three planes has extinction probability rq², the recursion across that plane gives rq³ for an electron about to cross it. -/
theorem three_plane_electron_recursion_at_first_plane (q rq : ℝ) (hq : 0 < q) (erq : rq = (1 - q) / q) :
    rq ^ 2 * (1 - q + q * rq ^ 2) = rq ^ 3 := by
  subst erq
  field_simp
  ring

/-- With the extinction recursions for unequal carriers inserted, the pair triggering probability on the +x side of a plane minus that on the −x side equals −(pa − pb)·g·(1 − g). -/
theorem pair_triggering_difference_across_plane (ee hh pa pb g : ℝ) (hee : 0 < ee) (hhh : 0 < hh) (hpa : 0 < pa) (hpb : 0 < pb)
    (eg : g = 1 - ee * hh) :
    1 - ee * hh * (1 - pb * g) - (1 - ee * (1 - pa * g) * hh) = (-(pa - pb)) * g * (1 - g) := by
  subst eg
  ring

end AvalancheTriggeringInAMultiplicationRegion
